import Mathlib

/-!
# Pillar depletion in a SiC superjunction: doping imbalance and temperature

A 4H-SiC superjunction has alternating n and p pillars, each of width ws, with abrupt walls and uniform, fully ionised doping. Ns is the donor density, N_A the acceptor density, qs the elementary charge, es the permittivity. In the depletion approximation, with s dopants uncovered per wall area on either side, the junction potential is qs·s²/(2·es)·(1/Ns + 1/N_A). The more lightly doped pillar depletes first, at s = (ws/2)·min(Ns, N_A). Balanced pillars deplete at potential Ψp = qs·Ns·ws²/(4·es), or reverse bias Ψp − V_bi. For excess acceptors, N_A = Ns·(1+ds); for a deficit, N_A = Ns·u.

In the temperature theorem, u is instead absolute temperature. With Boltzmann statistics, the built-in potential is V_bi = Gs − ks·u·log(Bs·u³). Here Gs is the constant band gap over qs, ks is Boltzmann's constant over qs, and Bs·u³ = N_c·N_v/Ns², with effective densities of states N_c, N_v ∝ u^(3/2).
-/

open Real

namespace PillarDepletionInASicSuperjunction

/-- With acceptor density Ns·(1 + ds) and ds > 0, the junction potential at s = Ns·ws/2, where the n pillar is fully depleted, equals the balanced value Ψp times (2 + ds)/(2·(1 + ds)). -/
theorem first_depletion_potential_with_acceptor_excess (ws Ns qs es ds : ℝ) (hws : 0 < ws) (hNs : 0 < Ns) (hqs : 0 < qs) (hes : 0 < es)
    (hds : 0 < ds) :
    qs * (Ns * ws / 2) ^ 2 / (2 * es) * (1 / Ns + 1 / (Ns * (1 + ds))) = qs * Ns * ws ^ 2 / (4 * es) * (2 + ds) / (2 * (1 + ds)) := by
  field_simp
  ring

/-- With acceptor density Ns·u, the expression for the junction potential at s = Ns·u·ws/2 equals the balanced value Ψp times u·(1 + u)/2. For an acceptor deficit, u < 1, this s is where the p pillar is fully depleted. -/
theorem first_depletion_potential_with_acceptor_deficit (u ws Ns qs es : ℝ) (hu : 0 < u) (hws : 0 < ws) (hNs : 0 < Ns) (hqs : 0 < qs)
    (hes : 0 < es) :
    qs * (Ns * u * ws / 2) ^ 2 / (2 * es) * (1 / Ns + 1 / (Ns * u)) = qs * Ns * ws ^ 2 / (4 * es) * u * (1 + u) / 2 := by
  field_simp
  ring

/-- The derivative of −V_bi with respect to the temperature u, at fixed Gs, ks and Bs, is ks·(log(Bs·u³) + 3). -/
theorem temperature_derivative_of_negative_built_in_potential (u ks Gs Bs : ℝ) (hu : 0 < u) (hks : 0 < ks) (hGs : 0 < Gs) (hBs : 0 < Bs) :
    deriv (fun u ↦ -(Gs - ks * u * log (Bs * u ^ 3))) u = ks * (log (Bs * u ^ 3) + 3) := by
  have hder : HasDerivAt (fun u ↦ -(Gs - ks * u * log (Bs * u ^ 3))) _ u :=
    ((((hasDerivAt_id' _).const_mul ks).fun_mul ((((hasDerivAt_id' _).fun_pow 3).const_mul Bs).log (by positivity))).const_sub Gs).fun_neg
  rw [hder.deriv]
  field_simp
  ring

end PillarDepletionInASicSuperjunction
